import Mathlib

/-!
# Two-cell model of oxygen coverage on W(110): normal modes and the model A exponent

Oxygen on W(110) is modelled by two adjacent square cells of side l (ℓ) with closed outer edges. p1 and p2 are the deviations φ₁, φ₂ of their coverages from the mean. The Gaussian free energy is H = (K/2)[rℓ²(φ₁² + φ₂²) + (φ₁ − φ₂)²], with stiffness K; rr is the coefficient r, which vanishes at the critical point. On the two cells, −∇² has the modes q± = ℓ(φ₁ ± φ₂)/√2, with eigenvalues 0 for q₊ and 2/ℓ² for q₋. In model A, where oxygen is exchanged with a reservoir, the difference mode q₋ relaxes at the rate w = Γ(r + 2/ℓ²), and Gam is the constant kinetic coefficient Γ. The dynamic exponent z is defined by 1/w ∝ ℓᶻ at r = 0.
-/

open Real

namespace TwoCellModelOfOxygenCoverage

/-- For ℓ > 0 and r > 0, the scaled free energy 2H/K = rℓ²(φ₁² + φ₂²) + (φ₁ − φ₂)² equals r q₊² + (r + 2/ℓ²) q₋², where q± = ℓ(φ₁ ± φ₂)/√2. -/
theorem two_cell_free_energy_diagonal_in_sum_and_difference_modes (l rr p1 p2 : ℝ) (hl : 0 < l) (hrr : 0 < rr) :
    rr * l ^ 2 * (p1 ^ 2 + p2 ^ 2) + (p1 - p2) ^ 2 = rr * (l * (p1 + p2)) ^ 2 / 2 + (rr + 2 / l ^ 2) * (l * (p1 - p2)) ^ 2 / 2 := by
  field_simp
  ring

/-- For ℓ > 0 and Γ > 0, the model A relaxation rate of the difference mode at r = 0, w = 2Γ/ℓ², satisfies −ℓ d(ln w)/dℓ = 2, that is, z = 2. -/
theorem model_a_critical_rate_has_dynamic_exponent_two (l Gam : ℝ) (hl : 0 < l) (hGam : 0 < Gam) :
    (-l) * deriv (fun l ↦ log (Gam * (2 / l ^ 2))) l = 2 := by
  have hder : HasDerivAt (fun l ↦ log (Gam * (2 / l ^ 2))) _ l :=
    (((hasDerivAt_const _ 2).fun_div ((hasDerivAt_id' _).fun_pow 2) (by positivity)).const_mul Gam).log (by positivity)
  rw [hder.deriv]
  field_simp
  ring

end TwoCellModelOfOxygenCoverage
